import Mathlib

/-!
# Fano resonance in several continua: total and line profiles

A bound state lies among several continuum channels, so its decay interferes with direct photoemission. Couplings are assumed constant across the resonance. ep is the reduced energy ε = 2(E−E_r)/Γ (resonance energy E_r, width Γ), and q is the Fano parameter.

Each channel's cross section, divided by its background, is taken to be the Starace profile [ε² + 2ε(q·Re(a)−Im(a)) + 1 − 2q·Im(a) − 2Re(a) + (q²+1)|a|²]/(1+ε²), with complex channel parameter a. The background-weighted means over all channels are ⟨a⟩ = ⟨|a|²⟩ = ρ², the squared correlation coefficient between dipole and decay amplitudes. In the first theorem, r is ρ².

A photoelectron line G collecting several channels has the relative profile 1 + (2A_G·ε+C_G)/(1+ε²), with constants A_G and C_G. In the second theorem, r and g are the line's effective parameters ρ_G² and q_G.
-/

open Real

namespace FanoResonanceInSeveralContinuaTotal

/-- The numerator of the Starace profile, with Re(a) and |a|² replaced by their mean ρ² and Im(a) by its mean 0, equals the Fano term ρ²(q + ε)² plus the background term (1 − ρ²)(1 + ε²). -/
theorem averaged_starace_numerator_eq_fano_plus_background (ep q r : ℝ) :
    ep ^ 2 + 2 * ep * q * r + 1 - 2 * r + (q ^ 2 + 1) * r = r * (q + ep) ^ 2 + (1 - r) * (1 + ep ^ 2) := by
  ring

/-- A line profile 1 + (2A_G·ε + C_G)/(1 + ε²) with A_G = ρ_G²·q_G and C_G = ρ_G²(q_G² − 1) equals the Fano profile ρ_G²(q_G + ε)²/(1 + ε²) plus the constant 1 − ρ_G². -/
theorem line_profile_eq_effective_fano_form (ep r g : ℝ) (hne : 1 + ep ^ 2 ≠ 0) :
    1 + (2 * r * g * ep + r * (g ^ 2 - 1)) / (1 + ep ^ 2) = r * (g + ep) ^ 2 / (1 + ep ^ 2) + 1 - r := by
  field_simp
  ring

end FanoResonanceInSeveralContinuaTotal
